import Mathlib

/-!
# Corner sums and intensity differences for an L-shaped lithography mask

An opaque polygon with axis-parallel edges lies on a clear background. Its convolution A with the imaging kernel is a signed sum over its vertices of H(Xs − x, Ys − y), where H is the kernel's double integral from the origin, (Xs, Ys) is the image point and (x, y) the vertex. The L-shaped polygon here has vertices (0, 0), (bx, 0), (bx, cy), (ax, cy), (ax, dy), (0, dy), with signs +, −, +, −, +, −. Thus bx and cy are the foot's length and height, and ax and dy are the vertical arm's width and height.

In scalar coherent imaging with a real kernel, the field relative to the clear field is 1 − A and the relative intensity is (1 − A)². The real numbers p and q are two values of A, such as one from table lookups and the exact one.
-/

open Real

namespace CornerSumsAndIntensityDifferencesFor

/-- For the particular function x⁴ + 2x + y³ + 5, a function of x plus a function of y, the signed sum of its values at the displacements from the six vertices of the L-shape to the image point is zero. -/
theorem l_shape_corner_sum_of_separable_polynomial_vanishes (Xs Ys ax bx cy dy : ℝ) :
    Xs ^ 4 + 2 * Xs + Ys ^ 3 + 5 - ((Xs - bx) ^ 4 + 2 * (Xs - bx) + Ys ^ 3 + 5) + ((Xs - bx) ^ 4 + 2 * (Xs - bx) + (Ys - cy) ^ 3 + 5) - ((Xs - ax) ^ 4 + 2 * (Xs - ax) + (Ys - cy) ^ 3 + 5) + ((Xs - ax) ^ 4 + 2 * (Xs - ax) + (Ys - dy) ^ 3 + 5) - (Xs ^ 4 + 2 * Xs + (Ys - dy) ^ 3 + 5) = 0 := by
  ring

/-- The difference of the intensities (1 − p)² and (1 − q)² equals the difference of the fields, q − p, times their sum, 2 − p − q. -/
theorem intensity_difference_factorization (p q : ℝ) :
    (1 - p) ^ 2 - (1 - q) ^ 2 = (q - p) * (2 - p - q) := by
  ring

/-- The sum of the fields 1 − p and 1 − q equals twice the first field plus p − q, the second field minus the first. -/
theorem field_sum_eq_twice_field_plus_field_difference (p q : ℝ) :
    2 - p - q = 2 * (1 - p) + (p - q) := by
  ring

end CornerSumsAndIntensityDifferencesFor
